import Mathlib

/-!
# Electron transport in an exponentially graded transistor base

The p-type base of an npn transistor extends from the emitter edge, x = 0, to the collector edge, x = W. Its acceptor density is N(0)·exp(−eta·u), with u = x/W and grading parameter eta > 0. Flow is steady and one-dimensional, injection is low, the hole current is zero, and the electron diffusion coefficient D and lifetime τ are uniform. The excess electron density n vanishes at the collector edge. Drift and diffusion give the electron flux F = (D/W)(eta·n − dn/du), positive towards the collector. Without recombination F is constant, and prof is n in units of F·W/D. With recombination, w = W/L, where L = √(Dτ) is the diffusion length, and ss = √(eta²/4 + w²).
-/

open Real

namespace ElectronTransportInAnExponentiallyGraded

/-- The derivative of the relative acceptor density exp(−eta·u) with respect to u is −eta times that density. -/
theorem deriv_relative_acceptor_density (u eta : ℝ) (hu : 0 < u) (heta : 0 < eta) :
    (-eta) * exp ((-eta) * u) = deriv (fun u ↦ exp ((-eta) * u)) u := by
  have hder : HasDerivAt (fun u ↦ exp ((-eta) * u)) _ u :=
    ((hasDerivAt_id' _).const_mul (-eta)).exp
  rw [hder.deriv]
  ring

/-- The excess electron profile without recombination satisfies the drift–diffusion flux equation, with drift and diffusion adding up to the same scaled flux 1 at every u > 0. -/
theorem profile_satisfies_flux_equation_without_recombination (u eta prof : ℝ) (hu : 0 < u) (heta : 0 < eta)
    (eprof : prof = (1 - exp ((-eta) * (1 - u))) / eta) :
    eta * prof - deriv (fun u ↦ (1 - exp ((-eta) * (1 - u))) / eta) u = 1 := by
  subst eprof
  have hder : HasDerivAt (fun u ↦ (1 - exp ((-eta) * (1 - u))) / eta) _ u :=
    ((((hasDerivAt_id' _).const_sub 1).const_mul (-eta)).exp.const_sub 1).div_const eta
  rw [hder.deriv]
  field_simp
  ring

/-- The excess electron profile without recombination vanishes at the collector edge, u = 1. -/
theorem profile_without_recombination_zero_at_collector_edge (eta : ℝ) (heta : 0 < eta) :
    (1 - exp ((-eta) * (1 - 1))) / eta = 0 := by
  norm_num

/-- The reciprocal of the scaled excess density at the emitter edge is eta/(1 − exp(−eta)). This is the electron flux without recombination in units of D·n(0)/W. -/
theorem scaled_flux_from_emitter_edge_density (eta : ℝ) (heta : 0 < eta) (hne : (1 - exp ((-eta) * (1 - 0))) / eta ≠ 0)
    (hne1 : 1 - exp (-eta) ≠ 0) :
    1 / ((1 - exp ((-eta) * (1 - 0))) / eta) = eta / (1 - exp (-eta)) := by
  norm_num

/-- For the excess density n(0)·exp(eta·u/2)·sinh(ss·(1 − u))/sinh(ss), the electron flux at the collector edge is ss·exp(eta/2)/sinh(ss) in units of D·n(0)/W. -/
theorem collector_edge_flux_with_recombination (eta w ss : ℝ) (heta : 0 < eta) (hw : 0 < w) (ess : ss = √(eta ^ 2 / 4 + w ^ 2)) :
    eta * (exp (eta * 1 / 2) * sinh (√(eta ^ 2 / 4 + w ^ 2) * (1 - 1)) / sinh (√(eta ^ 2 / 4 + w ^ 2))) - deriv (fun u ↦ exp (eta * u / 2) * sinh (√(eta ^ 2 / 4 + w ^ 2) * (1 - u)) / sinh (√(eta ^ 2 / 4 + w ^ 2))) 1 = ss * exp (eta / 2) / sinh ss := by
  subst ess
  have hder : HasDerivAt (fun u ↦ exp (eta * u / 2) * sinh (√(eta ^ 2 / 4 + w ^ 2) * (1 - u)) / sinh (√(eta ^ 2 / 4 + w ^ 2))) _ 1 :=
    ((((hasDerivAt_id' _).const_mul eta).div_const 2).exp.fun_mul (((hasDerivAt_id' _).const_sub 1).const_mul (√(eta ^ 2 / 4 + w ^ 2))).sinh).div_const (sinh (√(eta ^ 2 / 4 + w ^ 2)))
  rw [hder.deriv]
  simp
  ring

/-- The closed-form probability that an electron starting at u is collected before it recombines has zero slope in u at the emitter edge, u = 0. -/
theorem collection_probability_slope_zero_at_emitter_edge (eta w : ℝ) (heta : 0 < eta) (hw : 0 < w) :
    deriv (fun u ↦ exp (eta / 2) / (cosh (√(eta ^ 2 / 4 + w ^ 2)) + eta / (2 * √(eta ^ 2 / 4 + w ^ 2)) * sinh (√(eta ^ 2 / 4 + w ^ 2))) * exp ((-eta) * u / 2) * (cosh (√(eta ^ 2 / 4 + w ^ 2) * u) + eta / (2 * √(eta ^ 2 / 4 + w ^ 2)) * sinh (√(eta ^ 2 / 4 + w ^ 2) * u))) 0 = 0 := by
  have hder : HasDerivAt (fun u ↦ exp (eta / 2) / (cosh (√(eta ^ 2 / 4 + w ^ 2)) + eta / (2 * √(eta ^ 2 / 4 + w ^ 2)) * sinh (√(eta ^ 2 / 4 + w ^ 2))) * exp ((-eta) * u / 2) * (cosh (√(eta ^ 2 / 4 + w ^ 2) * u) + eta / (2 * √(eta ^ 2 / 4 + w ^ 2)) * sinh (√(eta ^ 2 / 4 + w ^ 2) * u))) _ 0 :=
    ((((hasDerivAt_id' _).const_mul (-eta)).div_const 2).exp.const_mul (exp (eta / 2) / (cosh (√(eta ^ 2 / 4 + w ^ 2)) + eta / (2 * √(eta ^ 2 / 4 + w ^ 2)) * sinh (√(eta ^ 2 / 4 + w ^ 2))))).fun_mul (((hasDerivAt_id' _).const_mul (√(eta ^ 2 / 4 + w ^ 2))).cosh.fun_add (((hasDerivAt_id' _).const_mul (√(eta ^ 2 / 4 + w ^ 2))).sinh.const_mul (eta / (2 * √(eta ^ 2 / 4 + w ^ 2)))))
  rw [hder.deriv]
  simp only [Real.sinh_eq, Real.cosh_eq, Real.tanh_eq_sinh_div_cosh]
  field_simp
  ring

end ElectronTransportInAnExponentiallyGraded
